import Mathlib

/-!
# Penalty-function search for a conical intersection and its residual gap

Two electronic states cross at nuclear displacements x = y = 0. The Hamiltonian, measured from the crossing, is assumed real and linear: H₁₁, H₂₂ = tx·x + ty·y ± gg·x and H₁₂ = hh·y, with gg, hh, tx, ty taken positive. The mean energy is tx·x + ty·y and the gap is D = 2√(gg²x²+hh²y²). The angle t satisfies 2gg·x = D·cos(t), 2hh·y = D·sin(t). Both ks and kk denote the dimensionless tilt ½√((tx/gg)²+(ty/hh)²). At fixed gap the mean energy is lowest on the "downhill ray". The crossing is sought by minimising an objective, the mean energy plus the penalty ss·D²/(D+aa), with weight ss > 0 and smoothing energy aa > 0. On the downhill ray the objective is −kk·D + ss·D²/(D+aa). For q = kk/ss < 1, its minimum lies at the residual gap aa·(1/√(1−q)−1).
-/

open Real

namespace PenaltyFunctionSearchForAConical

/-- At gap D and angle t, the mean energy equals ks·D times the combination of cos t and sin t with coefficients tx/(2·ks·gg) and ty/(2·ks·hh). -/
theorem mean_energy_in_gap_and_angle (gg hh tx ty D t ks : ℝ) (hgg : 0 < gg) (hhh : 0 < hh) (htx : 0 < tx) (hty : 0 < ty)
    (hD : 0 < D) (eks : ks = √((tx / gg) ^ 2 + (ty / hh) ^ 2) / 2) :
    tx * D * cos t / (2 * gg) + ty * D * sin t / (2 * hh) = ks * D * (cos t * tx / (2 * ks * gg) + sin t * ty / (2 * ks * hh)) := by
  subst eks
  field_simp

/-- At the point x = −tx·D/(4·ks·gg²), y = −ty·D/(4·ks·hh²) of the downhill ray, the mean energy equals −ks·D. -/
theorem mean_energy_on_downhill_ray (gg hh tx ty D ks : ℝ) (hgg : 0 < gg) (hhh : 0 < hh) (htx : 0 < tx) (hty : 0 < ty)
    (hD : 0 < D) (eks : ks = √((tx / gg) ^ 2 + (ty / hh) ^ 2) / 2) :
    tx * ((-tx) * D / (4 * ks * gg ^ 2)) + ty * ((-ty) * D / (4 * ks * hh ^ 2)) = (-ks) * D := by
  subst eks
  grind

/-- The penalty per unit weight, D²/(D + aa), equals the linear part D − aa plus the remainder aa²/(D + aa). -/
theorem penalty_per_weight_decomposition (D aa : ℝ) (hD : 0 < D) (haa : 0 < aa) :
    D ^ 2 / (D + aa) = D - aa + aa ^ 2 / (D + aa) := by
  field_simp
  ring

/-- Along the downhill ray, the derivative of the objective with respect to the gap is −kk + ss·(1 − aa²/(D + aa)²) for D > 0. -/
theorem objective_slope_on_downhill_ray (D aa kk ss : ℝ) (hD : 0 < D) (haa : 0 < aa) (hkk : 0 < kk) (hss : 0 < ss) :
    deriv (fun D ↦ (-kk) * D + ss * D ^ 2 / (D + aa)) D = (-kk) + ss * (1 - aa ^ 2 / (D + aa) ^ 2) := by
  have hder : HasDerivAt (fun D ↦ (-kk) * D + ss * D ^ 2 / (D + aa)) _ D :=
    ((hasDerivAt_id' _).const_mul (-kk)).fun_add ((((hasDerivAt_id' _).fun_pow 2).const_mul ss).fun_div ((hasDerivAt_id' _).add_const aa) (by positivity))
  rw [hder.deriv]
  field_simp
  ring

/-- For 0 < q < 1, the derivative of the penalty with respect to the gap, taken at the residual gap, equals q·ss, which is the dimensionless tilt. -/
theorem penalty_slope_at_residual_gap_equals_tilt (aa ss q : ℝ) (haa : 0 < aa) (hss : 0 < ss) (hq : 0 < q)
    (hne : aa * (1 / √(1 - q) - 1) + aa ≠ 0) (hne1 : √(1 - q) ≠ 0) :
    deriv (fun D ↦ ss * D ^ 2 / (D + aa)) (aa * (1 / √(1 - q) - 1)) = q * ss := by
  have hder : HasDerivAt (fun D ↦ ss * D ^ 2 / (D + aa)) _ (aa * (1 / √(1 - q) - 1)) :=
    (((hasDerivAt_id' _).fun_pow 2).const_mul ss).fun_div ((hasDerivAt_id' _).add_const aa) (by positivity)
  rw [hder.deriv]
  grind

/-- On the downhill ray, the objective equals the linear term (ss − kk)·D minus ss·aa·D/(D + aa). -/
theorem objective_as_linear_minus_saturating_term (D aa kk ss : ℝ) (hD : 0 < D) (haa : 0 < aa) (hkk : 0 < kk) (hss : 0 < ss) :
    (-kk) * D + ss * D ^ 2 / (D + aa) = (ss - kk) * D - ss * aa * D / (D + aa) := by
  field_simp
  ring

/-- The derivative of the residual gap with respect to the tilt-to-weight ratio q is aa/2 at q = 0. -/
theorem residual_gap_slope_at_zero_tilt_to_weight_ratio (aa : ℝ) (haa : 0 < aa) (hne : √(1 - 0) ≠ 0) :
    deriv (fun q ↦ aa * (1 / √(1 - q) - 1)) 0 = aa / 2 := by
  have hder : HasDerivAt (fun q ↦ aa * (1 / √(1 - q) - 1)) _ 0 :=
    (((hasDerivAt_const _ 1).fun_div (((hasDerivAt_id' _).const_sub 1).sqrt (by positivity)) (by positivity)).sub_const 1).const_mul aa
  rw [hder.deriv]
  ring

/-- For 0 < q < 1, the residual gap equals aa·q/(√(1 − q) + 1 − q). -/
theorem residual_gap_as_quotient (aa q : ℝ) (haa : 0 < aa) (hq : 0 < q) (hne : √(1 - q) ≠ 0) (hne1 : √(1 - q) + 1 - q ≠ 0) :
    aa * (1 / √(1 - q) - 1) = aa * q / (√(1 - q) + 1 - q) := by
  grind

/-- For a target gap D > 0 and the weight kk·(D + aa)²/(D·(D + 2·aa)), the derivative of the penalty with respect to the gap, taken at that target with the weight held fixed, equals the tilt kk. -/
theorem target_weight_makes_penalty_slope_equal_tilt (D aa kk : ℝ) (hD : 0 < D) (haa : 0 < aa) (hkk : 0 < kk) :
    kk * (D + aa) ^ 2 / (D * (D + 2 * aa)) * deriv (fun D ↦ D ^ 2 / (D + aa)) D = kk := by
  have hder : HasDerivAt (fun D ↦ D ^ 2 / (D + aa)) _ D :=
    ((hasDerivAt_id' _).fun_pow 2).fun_div ((hasDerivAt_id' _).add_const aa) (by positivity)
  rw [hder.deriv]
  field_simp
  ring

end PenaltyFunctionSearchForAConical
